import Mathlib

/-!
# Channel current and drain sensitivity of a floating-gate cell in a NAND string

An n-channel floating-gate cell in a NAND string is inverted along its whole channel. Current flows by drift with constant mobility μ, and the oxide and depletion capacitances per area, C_ox and C_dep, are constant. The channel has width W and length L, and β = W μ C_ox/L.

qq is 1 + C_dep/C_ox. For an unselected (pass) cell, uu is the floating-gate overdrive, α_G(V_CG − V_T), with gate coupling ratio α_G, control-gate voltage V_CG and control-gate threshold V_T. va and vb are the channel potentials at its source and drain ends, measured from the grounded body.

For the selected cell, wS and wD are the magnitudes of the inversion charge per area at the source and drain ends, each divided by C_ox. Its overdrive includes drain-induced barrier lowering (DIBL), linear in the drain-source voltage.
-/

open Real

namespace ChannelCurrentAndDrainSensitivityOf

/-- The pass-cell current divided by β, uu(vb − va) − qq(vb² − va²)/2, equals the difference of the squares of uu − qq·va and uu − qq·vb, divided by 2qq. -/
theorem pass_cell_current_as_difference_of_squares (uu va vb qq : ℝ) (huu : 0 < uu) (hva : 0 < va) (hvb : 0 < vb) (hqq : 0 < qq) :
    uu * (vb - va) - qq * (vb ^ 2 - va ^ 2) / 2 = ((uu - qq * va) ^ 2 - (uu - qq * vb) ^ 2) / (2 * qq) := by
  field_simp
  ring

/-- The ratio of the selected cell's current sensitivity to drain potential to its sensitivity to overdrive has a part not due to DIBL, qq·wD/(wS − wD). This part equals qq/2 times the quantity (wS² − wD²)/(wS − wD)² − 1. -/
theorem non_dibl_drain_sensitivity_from_end_charges (qq wS wD : ℝ) (hqq : 0 < qq) (hwS : 0 < wS) (hwD : 0 < wD) (hne : wS - wD ≠ 0)
    (hne1 : (wS - wD) ^ 2 ≠ 0) :
    qq * wD / (wS - wD) = qq / 2 * ((wS ^ 2 - wD ^ 2) / (wS - wD) ^ 2 - 1) := by
  field_simp
  ring

end ChannelCurrentAndDrainSensitivityOf
